import Mathlib

/-!
# Impedance and impulse response of a supply rail with one parallel resonance

An ideal voltage source feeds a die through an inductance Ls in parallel with a resistance Rs, and a capacitance Cs connects the die to ground. All three elements are constant, and the load is an ideal current source, which sees them in parallel. The rail impedance relates the voltage droop at the die to the load current; p is its Laplace variable, taken real and positive here.

For an underdamped rail, a = 1/(2·Rs·Cs) is the decay rate and w = √(1/(Ls·Cs) − a²) is the damped angular frequency. The droop per unit current at time t after a load step, the step response, is taken as given: exp(−a·t)·sin(w·t)/(Cs·w). Its derivative with respect to t is the impulse response. The derivative formula uses a and w simply as positive numbers.
-/

open Real

namespace ImpedanceAndImpulseResponseOfA

/-- For positive p, Cs, Ls and Rs, the rational function (p/Cs)/(p² + p/(Rs·Cs) + 1/(Ls·Cs)) equals the impedance of the three elements in parallel, 1/(p·Cs + 1/Rs + 1/(p·Ls)). -/
theorem parallel_rlc_impedance_as_rational_function (p Cs Ls Rs : ℝ) (hp : 0 < p) (hCs : 0 < Cs) (hLs : 0 < Ls) (hRs : 0 < Rs) :
    p / Cs / (p ^ 2 + p / (Rs * Cs) + 1 / (Ls * Cs)) = 1 / (p * Cs + 1 / Rs + 1 / (p * Ls)) := by
  field_simp

/-- For positive a, w and Cs, the time derivative of the step response exp(−a·t)·sin(w·t)/(Cs·w) at t > 0 is exp(−a·t)·(cos(w·t) − (a/w)·sin(w·t))/Cs. -/
theorem time_derivative_of_step_response (t a w Cs : ℝ) (ht : 0 < t) (ha : 0 < a) (hw : 0 < w) (hCs : 0 < Cs) :
    deriv (fun t ↦ exp ((-a) * t) * sin (w * t) / (Cs * w)) t = exp ((-a) * t) * (cos (w * t) - a / w * sin (w * t)) / Cs := by
  have hder : HasDerivAt (fun t ↦ exp ((-a) * t) * sin (w * t) / (Cs * w)) _ t :=
    (((hasDerivAt_id' _).const_mul (-a)).exp.fun_mul ((hasDerivAt_id' _).const_mul w).sin).div_const (Cs * w)
  rw [hder.deriv]
  field_simp
  ring

end ImpedanceAndImpulseResponseOfA
